import Mathlib

/-!
# Peak of the GeO pressure at the Ge–GeO₂ boundary

Ideal GeO gas is in equilibrium with pure Ge or pure GeO₂ at fixed temperature. Let x and y be the O₂ and GeO pressures divided by the standard pressure. With equilibrium constants k1 and k2, y = k1·√x over Ge and y = k2/√x over GeO₂. The branches meet at the peak, where ln x = lb − la and ln y = (la + lb)/2; la and lb are the true ln k1 and ln k2.

Runs 1–3 are over Ge, runs 4–6 over GeO₂. Their true ln x are t1 to t6, their separate reading errors in ln y are r1 to r6. All share the errors ec in ln y and eg in ln x. The estimates of la and lb are eA, the mean measured ln y − ½ ln x over Ge, and eB, the mean measured ln y + ½ ln x over GeO₂.
-/

open Real

namespace PeakOfTheGeoPressureAt

/-- The estimated ln x of the peak is the true value plus the oxygen scale error, plus the mean reading error over GeO₂, minus the mean reading error over Ge. The common calibration error of the GeO pressures cancels. -/
theorem peak_position_estimate_eq_true_add_errors (la lb t1 t2 t3 t4 t5 t6 r1 r2 r3 r4 r5 r6 ec eg eA eB : ℝ)
    (eeA : eA = (la + t1 / 2 + ec + r1 - (t1 + eg) / 2 + (la + t2 / 2 + ec + r2 - (t2 + eg) / 2) + (la + t3 / 2 + ec + r3 - (t3 + eg) / 2)) / 3)
    (eeB : eB = (lb - t4 / 2 + ec + r4 + (t4 + eg) / 2 + (lb - t5 / 2 + ec + r5 + (t5 + eg) / 2) + (lb - t6 / 2 + ec + r6 + (t6 + eg) / 2)) / 3) :
    eB - eA = lb - la + eg + (r4 + r5 + r6) / 3 - (r1 + r2 + r3) / 3 := by
  subst eeB eeA
  ring

/-- The estimated ln y of the peak is the true value plus the common calibration error of the GeO pressures and the mean of all six reading errors. The oxygen scale error cancels. -/
theorem peak_height_estimate_eq_true_add_errors (la lb t1 t2 t3 t4 t5 t6 r1 r2 r3 r4 r5 r6 ec eg eA eB : ℝ)
    (eeA : eA = (la + t1 / 2 + ec + r1 - (t1 + eg) / 2 + (la + t2 / 2 + ec + r2 - (t2 + eg) / 2) + (la + t3 / 2 + ec + r3 - (t3 + eg) / 2)) / 3)
    (eeB : eB = (lb - t4 / 2 + ec + r4 + (t4 + eg) / 2 + (lb - t5 / 2 + ec + r5 + (t5 + eg) / 2) + (lb - t6 / 2 + ec + r6 + (t6 + eg) / 2)) / 3) :
    (eA + eB) / 2 = (la + lb) / 2 + ec + (r1 + r2 + r3 + r4 + r5 + r6) / 6 := by
  subst eeB eeA
  ring

end PeakOfTheGeoPressureAt
